import Mathlib

/-!
# Field energy and lamina spacing in Landau branching of a type-I superconductor

A perpendicular field crosses a type-I superconducting plate through normal laminae that branch towards the faces. Fields are in units of the critical field B_c, and energy densities in units of B_c²/2μ₀. The symbol x is the field component perpendicular to the plate (not a coordinate), and s is the in-plane component.

In the slender-domain model, the perpendicular component is 1 in normal regions and 0 elsewhere, so the normal fraction f equals the applied field. In a generation of length l and starting period w, each lamina splits into two straight daughters whose centres move from ±fw/4 to ±w/4. The field runs parallel to their walls.

For an arbitrary pattern, n counts walls per unit length across the laminae. The accumulated excess flux ψ is a zero-mean sawtooth with slope 1 − f in normal segments and −f in superconducting ones.
-/

open Real

namespace FieldEnergyAndLaminaSpacingIn

/-- For positive field components x and s, the free-energy density 1 + s² + x² of a normal region equals (x − 1)² + s² + 2x. -/
theorem normal_free_energy_density_completed_square (x s : ℝ) (hx : 0 < x) (hs : 0 < s) :
    1 + s ^ 2 + x ^ 2 = (x - 1) ^ 2 + s ^ 2 + 2 * x := by
  ring

/-- The bending energy of one generation per unit plate area, the normal fraction f times the length l times the square of the daughters' slope (w/4 − fw/4)/l, equals f(1 − f)²w²/(16l). -/
theorem bending_energy_of_one_generation (w l f : ℝ) (hw : 0 < w) (hl : 0 < l) (hf : 0 < f) :
    f * l * ((w / 4 - f * w / 4) / l) ^ 2 = f * (1 - f) ^ 2 * w ^ 2 / (16 * l) := by
  field_simp
  ring

/-- Take n/2 normal and n/2 superconducting segments per unit length, at their mean lengths 2f/n and 2(1 − f)/n. Their contributions to the mean square of ψ, each taken as slope² × length³/12, sum to f²(1 − f)²/(3n²). -/
theorem excess_flux_mean_square_at_mean_segment_lengths (n f : ℝ) (hn : 0 < n) (hf : 0 < f) :
    n / 24 * ((1 - f) ^ 2 * (2 * f / n) ^ 3 + f ^ 2 * (2 * (1 - f) / n) ^ 3) = f ^ 2 * (1 - f) ^ 2 / (3 * n ^ 2) := by
  field_simp
  ring

end FieldEnergyAndLaminaSpacingIn
